import Mathlib

/-!
# Charge balance and activation energy in an exactly compensated semiconductor

A semiconductor holds single-level donors and acceptors, each at concentration q. Free carriers obey Boltzmann statistics: nn electrons and pp holes per volume. The band densities N_c and N_v scale as T^(3/2).

With donor and acceptor binding energies ed and ea and degeneracy ratios g_d and g_a (neutral to ionised), m1 = (N_c/g_d)·exp(−ed/kT) and l1 = (N_v/g_a)·exp(−ea/kT). Ionised donors number q·m1/(nn + m1), ionised acceptors q·l1/(pp + l1).

In the second theorem r is the temperature T and x = ed/k. In the third, x = 1/kT, eg is the band gap, aa = q/m1, bb = q/l1, and ka = aa·x^(−3/2)·exp(−x·ed) and kb = bb·x^(−3/2)·exp(−x·ea) are temperature-independent. There nn ≪ m1 and pp ≪ l1, so nn = √(N_c·N_v)·exp(−x·eg/2)·√((1 + bb)/(1 + aa)).
-/

open Real

namespace ChargeBalanceAndActivationEnergyIn

/-- Free electrons plus ionised acceptors, minus free holes and ionised donors, equal the electrons in the conduction band and on donors minus the holes in the valence band and on acceptors. -/
theorem net_negative_charge_eq_electron_count_sub_hole_count (nn pp q m1 l1 : ℝ) (hnn : 0 < nn) (hpp : 0 < pp) (hq : 0 < q) (hm1 : 0 < m1)
    (hl1 : 0 < l1) :
    nn + q * l1 / (pp + l1) - pp - q * m1 / (nn + m1) = nn * (1 + q / (nn + m1)) - pp * (1 + q / (pp + l1)) := by
  field_simp
  ring

/-- The derivative of ln m1 with respect to the logarithm of the temperature is 3/2 + ed/kT. -/
theorem deriv_log_m1_wrt_log_temperature (r x : ℝ) (hr : 0 < r) (hx : 0 < x) :
    r * deriv (fun r ↦ 3 / 2 * log r - x / r) r = 3 / 2 + x / r := by
  have hder : HasDerivAt (fun r ↦ 3 / 2 * log r - x / r) _ r :=
    (((hasDerivAt_id' _).log (by positivity)).const_mul (3 / 2)).fun_sub ((hasDerivAt_const _ x).fun_div (hasDerivAt_id' _) (by positivity))
  rw [hder.deriv]
  field_simp
  ring

/-- The activation energy −∂ln nn/∂(1/kT) is eg/2 + 3kT/2, plus half of ed + 3kT/2 weighted by aa/(1 + aa), minus half of ea + 3kT/2 weighted by bb/(1 + bb). -/
theorem activation_energy_of_electron_concentration (x eg ed ea ka kb aa bb : ℝ) (hx : 0 < x) (heg : 0 < eg) (hed : 0 < ed) (hea : 0 < ea)
    (hka : 0 < ka) (hkb : 0 < kb) (eaa : aa = ka * (√x) ^ 3 * exp (x * ed))
    (ebb : bb = kb * (√x) ^ 3 * exp (x * ea)) :
    -deriv (fun x ↦ (-3) / 2 * log x - x * eg / 2 + log (1 + kb * (√x) ^ 3 * exp (x * ea)) / 2 - log (1 + ka * (√x) ^ 3 * exp (x * ed)) / 2) x = eg / 2 + 3 / (2 * x) + aa / (1 + aa) * (ed + 3 / (2 * x)) / 2 - bb / (1 + bb) * (ea + 3 / (2 * x)) / 2 := by
  subst ebb eaa
  have hder : HasDerivAt (fun x ↦ (-3) / 2 * log x - x * eg / 2 + log (1 + kb * (√x) ^ 3 * exp (x * ea)) / 2 - log (1 + ka * (√x) ^ 3 * exp (x * ed)) / 2) _ x :=
    (((((hasDerivAt_id' _).log (by positivity)).const_mul ((-3) / 2)).fun_sub (((hasDerivAt_id' _).mul_const eg).div_const 2)).fun_add ((((((((hasDerivAt_id' _).sqrt (by positivity)).fun_pow 3).const_mul kb).fun_mul ((hasDerivAt_id' _).mul_const ea).exp).const_add 1).log (by positivity)).div_const 2)).fun_sub ((((((((hasDerivAt_id' _).sqrt (by positivity)).fun_pow 3).const_mul ka).fun_mul ((hasDerivAt_id' _).mul_const ed).exp).const_add 1).log (by positivity)).div_const 2)
  rw [hder.deriv]
  grind

end ChargeBalanceAndActivationEnergyIn
